import Mathlib

/-!
# Output conductance added by a resistive body node in a bulk transistor

A bulk transistor with quasi-static channel carries small signals: gate and source are at ac ground, the drain is driven, and one body node reaches a grounded substrate contact through resistance Rb. Cd is the drain–body capacitance, Cr the summed capacitance from body to source, gate and contact; Ct = Cd+Cr, k = Cd/Ct, tau = Rb·Ct. gmb is the derivative of channel current with respect to body–source voltage, t time, w angular frequency, X = w·tau. Kirchhoff's current law links body voltage vb and drain voltage vd: tau·dvb/dt + vb = k·tau·dvd/dt. vbt is vb for vd = cos(w·t). dG is the output conductance added relative to Rb = 0; Ginf = k·gmb + k²/Rb is its high-frequency plateau. For a hemispherical body of radius ra and a concentric contact of radius ra+dr, Rb is proportional to 1/ra − 1/(ra+dr).
-/

open Real

namespace OutputConductanceAddedByAResistive

/-- For the unit drain voltage cos(w·t), the body voltage k·X·(X·cos(w·t) − sin(w·t))/(1 + X²) satisfies the body-node equation at every time t > 0. -/
theorem sinusoidal_body_voltage_solves_node_equation (w Rb Cd Cr t Ct k tau X vbt : ℝ) (hw : 0 < w) (hRb : 0 < Rb) (hCd : 0 < Cd)
    (hCr : 0 < Cr) (ht : 0 < t) (eCt : Ct = Cd + Cr) (ek : k = Cd / Ct)
    (etau : tau = Rb * Ct) (eX : X = w * tau)
    (evbt : vbt = k * X * (X * cos (w * t) - sin (w * t)) / (1 + X ^ 2)) :
    tau * deriv (fun t ↦ Cd / (Cd + Cr) * (w * (Rb * (Cd + Cr))) * (w * (Rb * (Cd + Cr)) * cos (w * t) - sin (w * t)) / (1 + (w * (Rb * (Cd + Cr))) ^ 2)) t + vbt = k * tau * deriv (fun t ↦ cos (w * t)) t := by
  subst evbt eX etau ek eCt
  have hder1 : HasDerivAt (fun t ↦ Cd / (Cd + Cr) * (w * (Rb * (Cd + Cr))) * (w * (Rb * (Cd + Cr)) * cos (w * t) - sin (w * t)) / (1 + (w * (Rb * (Cd + Cr))) ^ 2)) _ t :=
    (((((hasDerivAt_id' _).const_mul w).cos.const_mul (w * (Rb * (Cd + Cr)))).fun_sub ((hasDerivAt_id' _).const_mul w).sin).const_mul (Cd / (Cd + Cr) * (w * (Rb * (Cd + Cr))))).div_const (1 + (w * (Rb * (Cd + Cr))) ^ 2)
  have hder2 : HasDerivAt (fun t ↦ cos (w * t)) _ t :=
    ((hasDerivAt_id' _).const_mul w).cos
  rw [hder1.deriv, hder2.deriv]
  field_simp
  ring

/-- The added conductance written in circuit elements, w²·Cd·Rb·(Cd + gmb·Rb·Ct)/(1 + w²·Rb²·Ct²), equals k·(w·Cd·X + gmb·X²)/(1 + X²). -/
theorem added_conductance_in_reduced_frequency (w Rb Cd Cr gmb Ct tau X dG k : ℝ) (hw : 0 < w) (hRb : 0 < Rb) (hCd : 0 < Cd)
    (hCr : 0 < Cr) (hgmb : 0 < gmb) (eCt : Ct = Cd + Cr) (etau : tau = Rb * Ct)
    (eX : X = w * tau)
    (edG : dG = w ^ 2 * Cd * Rb * (Cd + gmb * Rb * Ct) / (1 + w ^ 2 * Rb ^ 2 * Ct ^ 2))
    (ek : k = Cd / Ct) :
    dG = k * (w * Cd * X + gmb * X ^ 2) / (1 + X ^ 2) := by
  subst ek edG eX etau eCt
  field_simp

/-- The added conductance written in circuit elements equals the plateau Ginf times the factor X²/(1 + X²). -/
theorem added_conductance_eq_plateau_times_frequency_factor (w Rb Cd Cr gmb Ct k Ginf tau X dG : ℝ) (hw : 0 < w) (hRb : 0 < Rb) (hCd : 0 < Cd)
    (hCr : 0 < Cr) (hgmb : 0 < gmb) (eCt : Ct = Cd + Cr) (ek : k = Cd / Ct)
    (eGinf : Ginf = k * gmb + k ^ 2 / Rb) (etau : tau = Rb * Ct) (eX : X = w * tau)
    (edG : dG = w ^ 2 * Cd * Rb * (Cd + gmb * Rb * Ct) / (1 + w ^ 2 * Rb ^ 2 * Ct ^ 2)) :
    dG = Ginf * X ^ 2 / (1 + X ^ 2) := by
  subst edG eX etau eGinf ek eCt
  field_simp
  ring

/-- The product Ginf·tau, the capacitance of the series resistor–capacitor branch in the equivalent output network, equals (k + gmb·Rb)·Cd. -/
theorem plateau_times_time_constant_eq_scaled_drain_capacitance (Rb Cd Cr gmb Ct k Ginf tau : ℝ) (hRb : 0 < Rb) (hCd : 0 < Cd) (hCr : 0 < Cr)
    (hgmb : 0 < gmb) (eCt : Ct = Cd + Cr) (ek : k = Cd / Ct)
    (eGinf : Ginf = k * gmb + k ^ 2 / Rb) (etau : tau = Rb * Ct) :
    Ginf * tau = (k + gmb * Rb) * Cd := by
  subst etau eGinf ek eCt
  field_simp
  ring

/-- For the body voltage vb = k·exp(−t/tau) that follows a unit step of the drain voltage, the body's contribution to the drain current, gmb·vb − Cd·dvb/dt, equals Ginf·exp(−t/tau) for t > 0. -/
theorem excess_drain_current_after_unit_step (Rb Cd Cr gmb t Ct k Ginf tau : ℝ) (hRb : 0 < Rb) (hCd : 0 < Cd) (hCr : 0 < Cr)
    (hgmb : 0 < gmb) (ht : 0 < t) (eCt : Ct = Cd + Cr) (ek : k = Cd / Ct)
    (eGinf : Ginf = k * gmb + k ^ 2 / Rb) (etau : tau = Rb * Ct) :
    gmb * k * exp ((-t) / tau) - Cd * deriv (fun t ↦ Cd / (Cd + Cr) * exp ((-t) / (Rb * (Cd + Cr)))) t = Ginf * exp ((-t) / tau) := by
  subst etau eGinf ek eCt
  have hder : HasDerivAt (fun t ↦ Cd / (Cd + Cr) * exp ((-t) / (Rb * (Cd + Cr)))) _ t :=
    ((hasDerivAt_id' _).fun_neg.div_const (Rb * (Cd + Cr))).exp.const_mul (Cd / (Cd + Cr))
  rw [hder.deriv]
  field_simp
  ring

/-- Moving the contact from radius ra + dr to radius 2·ra·(ra + dr)/(2·ra + dr) halves the geometric factor 1/ra − 1/(ra + dr) of the body resistance. -/
theorem contact_radius_that_halves_body_resistance_factor (ra dr : ℝ) (hra : 0 < ra) (hdr : 0 < dr) :
    1 / ra - 1 / (2 * ra * (ra + dr) / (2 * ra + dr)) = (1 / ra - 1 / (ra + dr)) / 2 := by
  field_simp
  ring

end OutputConductanceAddedByAResistive
